import Mathlib

/-!
# Noise and linewidth of a single-mode laser with finite dipole decay

A single-mode laser oscillates steadily on resonance, with many photons, no thermal photons and identical two-level emitters whose populations change slowly. The photon number decays at the rate k and the dipole amplitude at the rate G. Without noise, the field a and summed dipole p obey da/dt = −(k/2)a + g p and dp/dt = −G p + g D a, where g is the coupling. N1 emitters are unexcited and N1 + D are excited, with the inversion D = k G/(2g²) at steady oscillation. The symmetrized noise strengths are k/2 for the field and G(2 N1 + D) for the dipole; a dipole kick counts g/G times as much as a field kick.

The ratio x = k/(2G) varies through absorption in the cavity. With G, the outcoupled power, the outcoupling rate and (N1 + D)/D fixed, the linewidth is proportional to x/(1 + x)².
-/

open Real

namespace NoiseAndLinewidthOfASingle

/-- At the steady-state inversion, the field noise strength plus the dipole noise strength weighted by (g/G)² equals k times the ratio of excited emitters to inversion. -/
theorem weighted_noise_sum_eq_decay_rate_mul_excited_div_inversion (k G g N1 : ℝ) (hk : 0 < k) (hG : 0 < G) (hg : 0 < g) (hN1 : 0 < N1) :
    k / 2 + g ^ 2 / G * (2 * N1 + k * G / (2 * g ^ 2)) = k * (N1 + k * G / (2 * g ^ 2)) / (k * G / (2 * g ^ 2)) := by
  field_simp
  ring

/-- For a linewidth proportional to x/(1 + x)², the local exponent in x is (1 − x)/(1 + x). -/
theorem linewidth_local_exponent_under_added_absorption (x : ℝ) (hx : 0 < x) :
    x * deriv (fun x ↦ log (x / (1 + x) ^ 2)) x = (1 - x) / (1 + x) := by
  have hder : HasDerivAt (fun x ↦ log (x / (1 + x) ^ 2)) _ x :=
    ((hasDerivAt_id' _).fun_div (((hasDerivAt_id' _).const_add 1).fun_pow 2) (by positivity)).log (by positivity)
  rw [hder.deriv]
  field_simp
  ring

end NoiseAndLinewidthOfASingle
